import Mathlib

/-!
# Strain coupling and the relaxed free energy of a GeTe-type crystal

A GeTe-type crystal has a uniform distortion Q and a uniform strain ep. Q is the shift of the Ge sublattice against the Te sublattice along a fixed axis, divided by a fixed reference length, and is taken positive. ep is measured from the stress-free undistorted structure, positive in extension.

The model free energy per reference volume, counted from the undistorted, unstrained crystal at the same temperature, is F1 = aQ²/2 + bQ⁴/4 + cQ⁶/6 + g·ep·Q² + C·ep²/2, with b, c and C positive. The stress is the derivative of F1 with respect to ep at fixed Q.

Fr is the free energy at zero stress, where the strain has adjusted to Q. Its quartic term is (b − 2g²/C)Q⁴/4. In the last theorem x = Q², and B = 2g²/C − b is taken positive.
-/

open Real

namespace StrainCouplingAndTheRelaxedFree

/-- The derivative of the free energy with respect to strain at fixed distortion, which is the stress, equals gQ² + C·ep. -/
theorem deriv_free_energy_strain_eq_stress (a g ep b c C Q : ℝ) (hb : 0 < b) (hc : 0 < c) (hC : 0 < C) (hQ : 0 < Q) :
    deriv (fun ep ↦ a * Q ^ 2 / 2 + b * Q ^ 4 / 4 + c * Q ^ 6 / 6 + g * ep * Q ^ 2 + C * ep ^ 2 / 2) ep = g * Q ^ 2 + C * ep := by
  have hder : HasDerivAt (fun ep ↦ a * Q ^ 2 / 2 + b * Q ^ 4 / 4 + c * Q ^ 6 / 6 + g * ep * Q ^ 2 + C * ep ^ 2 / 2) _ ep :=
    ((((hasDerivAt_id' _).const_mul g).mul_const (Q ^ 2)).const_add (a * Q ^ 2 / 2 + b * Q ^ 4 / 4 + c * Q ^ 6 / 6)).fun_add ((((hasDerivAt_id' _).fun_pow 2).const_mul C).div_const 2)
  rw [hder.deriv]
  ring

/-- At the strain −gQ²/C, the free energy is a polynomial in Q with the quadratic and sixth-order terms unchanged and with b replaced by b − 2g²/C in the quartic term. -/
theorem free_energy_at_relaxed_strain (a g b c C Q Fr : ℝ) (hb : 0 < b) (hc : 0 < c) (hC : 0 < C) (hQ : 0 < Q)
    (eFr : Fr = a * Q ^ 2 / 2 + (b - 2 * g ^ 2 / C) * Q ^ 4 / 4 + c * Q ^ 6 / 6) :
    a * Q ^ 2 / 2 + b * Q ^ 4 / 4 + c * Q ^ 6 / 6 + g * ((-g) * Q ^ 2 / C) * Q ^ 2 + C * ((-g) * Q ^ 2 / C) ^ 2 / 2 = Fr := by
  subst eFr
  field_simp
  ring

/-- The free energy at any strain is the relaxed free energy Fr plus C/2 times the square of the strain's deviation from −gQ²/C. -/
theorem free_energy_eq_relaxed_add_strain_energy (a g ep b c C Q F1 Fr : ℝ) (hb : 0 < b) (hc : 0 < c) (hC : 0 < C) (hQ : 0 < Q)
    (eF1 : F1 = a * Q ^ 2 / 2 + b * Q ^ 4 / 4 + c * Q ^ 6 / 6 + g * ep * Q ^ 2 + C * ep ^ 2 / 2)
    (eFr : Fr = a * Q ^ 2 / 2 + (b - 2 * g ^ 2 / C) * Q ^ 4 / 4 + c * Q ^ 6 / 6) :
    F1 = Fr + C / 2 * (ep + g * Q ^ 2 / C) ^ 2 := by
  subst eFr eF1
  field_simp
  ring

/-- With a negative quartic term, the relaxed free energy equals x/2 times the sum of a square that vanishes at x = 3B/(4c) and the constant a − 3B²/(16c). -/
theorem relaxed_free_energy_complete_square (a c x B : ℝ) (hc : 0 < c) (hx : 0 < x) (hB : 0 < B) :
    a * x / 2 - B * x ^ 2 / 4 + c * x ^ 3 / 6 = x / 2 * (c / 3 * (x - 3 * B / (4 * c)) ^ 2 + a - 3 * B ^ 2 / (16 * c)) := by
  field_simp
  ring

end StrainCouplingAndTheRelaxedFree
